import Mathlib

/-!
# Squared Frequency Ratio of the Antisymmetric Si–O–Si Stretch for Oxygen-16 and Oxygen-18

Interstitial oxygen in silicon is modelled as an isolated Si–O–Si unit with two equal bonds and apex angle θ between them. The vibrations are harmonic, and the force constants and θ are the same for both oxygen isotopes. The antisymmetric stretch then has the squared angular frequency ω² = k(1/M + 2s/m), where k is the stretching constant for antisymmetric displacements, M the mass of each silicon atom, m the mass of the oxygen atom and s = sin²(θ/2). The masses of oxygen-16 and oxygen-18 are m6 and m8. The squared frequency ratio, oxygen-16 over oxygen-18, is (1/M + 2s/m6)/(1/M + 2s/m8), in which k has cancelled.
-/

open Real

namespace SquaredFrequencyRatioOfTheAntisymmetric

/-- The derivative of the squared frequency ratio with respect to s = sin²(θ/2) is (2/M)(1/m6 − 1/m8)/(1/M + 2s/m8)². -/
theorem deriv_squared_frequency_ratio (M m6 m8 s : ℝ) (hM : 0 < M) (hm6 : 0 < m6) (hm8 : 0 < m8) (hs : 0 < s) :
    deriv (fun s ↦ (1 / M + 2 * s / m6) / (1 / M + 2 * s / m8)) s = 2 / M * (1 / m6 - 1 / m8) / (1 / M + 2 * s / m8) ^ 2 := by
  have hder : HasDerivAt (fun s ↦ (1 / M + 2 * s / m6) / (1 / M + 2 * s / m8)) _ s :=
    ((((hasDerivAt_id' _).const_mul 2).div_const m6).const_add (1 / M)).fun_div ((((hasDerivAt_id' _).const_mul 2).div_const m8).const_add (1 / M)) (by positivity)
  rw [hder.deriv]
  ring

/-- For the straight unit, where s = 1, the squared frequency ratio equals m8(m6 + 2M)/(m6(m8 + 2M)). -/
theorem squared_frequency_ratio_of_straight_unit (M m6 m8 : ℝ) (hM : 0 < M) (hm6 : 0 < m6) (hm8 : 0 < m8) :
    (1 / M + 2 * 1 / m6) / (1 / M + 2 * 1 / m8) = m8 * (m6 + 2 * M) / (m6 * (m8 + 2 * M)) := by
  field_simp

end SquaredFrequencyRatioOfTheAntisymmetric
